import Mathlib

/-!
# Equivalent oxide thickness of two intermixed dielectric layers

Two insulating layers with thicknesses t₁, t₂ and relative permittivities ε₁, ε₂ mix into one. Each layer and the mixture is uniform, isotropic and obeys the Clausius-Mossotti relation ε = (1 + 2y)/(1 − y), where y is the polarisability per volume divided by 3ε₀ (ε₀ is the vacuum permittivity). No mobile charge responds to the voltage, and mixing conserves area, volume and total polarisability.

T = t₁ + t₂ is the total thickness. L = y₁t₁ + y₂t₂ is the polarisability length, the total polarisability per area divided by 3ε₀. The mixture has y = L/T. Its equivalent oxide thickness (EOT), the thickness of a layer of reference permittivity ε_ref with equal capacitance per area, is d_m = ε_ref·T(T − L)/(T + 2L). Its relative responses are S_T = ∂ln d_m/∂ln T and S_L = ∂ln d_m/∂ln L.
-/

open Real

namespace EquivalentOxideThicknessOfTwoIntermixed

/-- For y > 0 and y ≠ 1, the reciprocal of the Clausius-Mossotti permittivity (1 + 2y)/(1 − y) equals −1/2 + 3/(2(1 + 2y)). -/
theorem inverse_clausius_mossotti_permittivity (y : ℝ) (hy : 0 < y) (hne : (1 + 2 * y) / (1 - y) ≠ 0) (hne1 : 1 - y ≠ 0) :
    1 / ((1 + 2 * y) / (1 - y)) = (-1) / 2 + 3 / (2 * (1 + 2 * y)) := by
  field_simp
  ring

/-- For positive T and L, the derivative of d_m/ε_ref = T(T − L)/(T + 2L) with respect to the thickness T, at fixed polarisability length L, is (T² + 4TL − 2L²)/(T + 2L)². -/
theorem reduced_eot_deriv_thickness (T L : ℝ) (hT : 0 < T) (hL : 0 < L) :
    deriv (fun T ↦ T * (T - L) / (T + 2 * L)) T = (T ^ 2 + 4 * T * L - 2 * L ^ 2) / (T + 2 * L) ^ 2 := by
  have hder : HasDerivAt (fun T ↦ T * (T - L) / (T + 2 * L)) _ T :=
    ((hasDerivAt_id' _).fun_mul ((hasDerivAt_id' _).sub_const L)).fun_div ((hasDerivAt_id' _).add_const (2 * L)) (by positivity)
  rw [hder.deriv]
  ring

/-- For positive T and L, the derivative of d_m/ε_ref = T(T − L)/(T + 2L) with respect to the polarisability length L, at fixed thickness T, is −3T²/(T + 2L)². -/
theorem reduced_eot_deriv_polarisability_length (T L : ℝ) (hT : 0 < T) (hL : 0 < L) :
    deriv (fun L ↦ T * (T - L) / (T + 2 * L)) L = (-3) * T ^ 2 / (T + 2 * L) ^ 2 := by
  have hder : HasDerivAt (fun L ↦ T * (T - L) / (T + 2 * L)) _ L :=
    (((hasDerivAt_id' _).const_sub T).const_mul T).fun_div (((hasDerivAt_id' _).const_mul 2).const_add T) (by positivity)
  rw [hder.deriv]
  ring

/-- For y > 0 and y ≠ 1, the expressions for the relative responses of the EOT, S_T = (1 + 4y − 2y²)/((1 + 2y)(1 − y)) and S_L = −3y/((1 + 2y)(1 − y)), add up to 1. -/
theorem relative_eot_responses_sum_to_one (y : ℝ) (hy : 0 < y) (hne : (1 + 2 * y) * (1 - y) ≠ 0) :
    (1 + 4 * y - 2 * y ^ 2) / ((1 + 2 * y) * (1 - y)) - 3 * y / ((1 + 2 * y) * (1 - y)) = 1 := by
  grind

end EquivalentOxideThicknessOfTwoIntermixed
